import Mathlib

/-!
# Step-train stiffness and biaxial film stress in strained silicon

An infinite train of straight, parallel steps on strained Si has the mean spacing Ls. Every pair of steps a distance x apart has the energy aa ln x + bb/x² per unit length, up to a constant. A small sinusoidal displacement wave advances in phase by t from one step to the next, with 0 < t ≤ π. The stiffness of the train is the derivative of its energy per unit length with respect to a step's position, divided by that step's displacement.

The film is an isotropic, linearly elastic solid with shear modulus Gs and Poisson ratio v. Its elastic constants are C₁₂ = 2 Gs v/(1 − 2v) and C₁₁ = C₁₂ + 2 Gs. It has a stress-free surface and equal strain in both in-plane directions. Its biaxial modulus is the in-plane stress divided by this strain.
-/

open Real

namespace StepTrainStiffnessAndBiaxialFilm

/-- The stiffness of the step train, written with the closed forms of the lattice sums for the logarithmic and the inverse-square interaction, equals a single factored expression in the phase advance t. -/
theorem step_train_stiffness_factorised (t aa bb Ls : ℝ) (ht : 0 < t) (haa : 0 < aa) (hbb : 0 < bb) (hLs : 0 < Ls) :
    2 * ((-aa) / Ls ^ 2 * (π * t / 2 - t ^ 2 / 4) + 6 * bb / Ls ^ 4 * (π ^ 2 * t ^ 2 / 12 - π * t ^ 3 / 12 + t ^ 4 / 48)) = t * (2 * π - t) * (bb * t * (2 * π - t) - 2 * aa * Ls ^ 2) / (4 * Ls ^ 4) := by
  field_simp
  ring

/-- The biaxial modulus C₁₁ + C₁₂ − 2C₁₂²/C₁₁ of the isotropic film equals 2 Gs (1 + v)/(1 − v). -/
theorem biaxial_modulus_from_shear_modulus_and_poisson_ratio (Gs v : ℝ) (hGs : 0 < Gs) (hv : 0 < v) (hne : 1 - 2 * v ≠ 0)
    (hne1 : 2 * Gs * v / (1 - 2 * v) + 2 * Gs ≠ 0) (hne2 : 1 - v ≠ 0) :
    2 * Gs * v / (1 - 2 * v) + 2 * Gs + 2 * Gs * v / (1 - 2 * v) - 2 * (2 * Gs * v / (1 - 2 * v)) ^ 2 / (2 * Gs * v / (1 - 2 * v) + 2 * Gs) = 2 * Gs * (1 + v) / (1 - v) := by
  grind

end StepTrainStiffnessAndBiaxialFilm
